import Mathlib

/-!
# Arsenic vapour doping of silicon: the neutral-law exponent and the first ionisation correction

Silicon is in equilibrium with an ideal vapour of As₂ and As₄. Here p2s is the dimer pressure, p₄ the tetramer pressure, Ks = p2s²/p₄ the equilibrium constant, and pT = 2·p2s + 4·p₄ the inventory pressure, which counts gas atoms. Then p2s = Ks·(ss−1)/4 with ss = √(1+4·pT/Ks).

Arsenic is a dilute, unclustered, single-level donor, with Boltzmann carriers, doping-independent levels and no other charged defects. With the Fermi level fixed at its intrinsic position, the arsenic concentration would be C_H ∝ √p2s (the neutral law). The ionised fraction at infinite dilution is fs, and y = C_H/nᵢ, where nᵢ is the intrinsic carrier concentration. Charge neutrality gives the actual total concentration C_s through C_s/C_H = 1 − fs + fs/√(1+fs·y). The theorems take these expressions for p2s and C_s/C_H as given.
-/

open Real

namespace ArsenicVapourDopingOfSiliconThe

/-- For positive pT and Ks, the local exponent of √p2s, and so of C_H, with respect to the inventory pressure is pT·(dp2s/dpT)/(2·p2s) = (ss + 1)/(4·ss). -/
theorem neutral_law_local_exponent (pT Ks ss p2s : ℝ) (hpT : 0 < pT) (hKs : 0 < Ks) (hne : 2 * p2s ≠ 0)
    (ess : ss = √(1 + 4 * pT / Ks)) (ep2s : p2s = Ks * (ss - 1) / 4) :
    pT * deriv (fun pT ↦ Ks * (√(1 + 4 * pT / Ks) - 1) / 4) pT / (2 * p2s) = (ss + 1) / (4 * ss) := by
  subst ep2s ess
  have hder : HasDerivAt (fun pT ↦ Ks * (√(1 + 4 * pT / Ks) - 1) / 4) _ pT :=
    (((((((hasDerivAt_id' _).const_mul 4).div_const Ks).const_add 1).sqrt (by positivity)).sub_const 1).const_mul Ks).div_const 4
  rw [hder.deriv]
  grind

/-- For fs > 0, the derivative of the ratio C_s/C_H = 1 − fs + fs/√(1 + fs·y) with respect to y = C_H/nᵢ equals −fs²/2 at y = 0. -/
theorem concentration_ratio_slope_at_infinite_dilution (fs : ℝ) (hfs : 0 < fs) (hne : √(1 + fs * 0) ≠ 0) :
    deriv (fun y ↦ 1 - fs + fs / √(1 + fs * y)) 0 = (-fs ^ 2) / 2 := by
  have hder : HasDerivAt (fun y ↦ 1 - fs + fs / √(1 + fs * y)) _ 0 :=
    ((hasDerivAt_const _ fs).fun_div ((((hasDerivAt_id' _).const_mul fs).const_add 1).sqrt (by positivity)) (by positivity)).const_add (1 - fs)
  rw [hder.deriv]
  simp
  ring

end ArsenicVapourDopingOfSiliconThe
